import Mathlib

/-!
# Stepwise charging of a capacitor with gate-drive losses

A capacitance C is charged from 0 to the voltage V in steps from ideal voltage sources, through one switch of constant on-resistance per step. The total time is T, and each step lasts m time constants (resistance times C). The constant g is the gate-drive energy of a switch per on–off cycle times its on-resistance.

With two steps, x is the intermediate level divided by V, and s is the first step's duration divided by T. For equal steps, p is their number, taken as a positive real. Steps count as settled, except where dl appears: dl = e⁻ᵐ is the fraction of a step's initial voltage difference that remains at its end. Going from p to p + 1 settled steps saves energy when V²T/(4mg) exceeds the threshold p(p + 1)(2p + 1)/2.
-/

open Real

namespace StepwiseChargingOfACapacitorWith

/-- The sum of the squared heights of the two steps, in units of V², equals 1/2 plus twice the squared deviation of x from 1/2. -/
theorem two_step_sum_of_squared_heights (x : ℝ) (hx : 0 < x) :
    x ^ 2 + (1 - x) ^ 2 = 1 / 2 + 2 * (x - 1 / 2) ^ 2 := by
  ring

/-- The sum of the reciprocal durations of the two steps, in units of 1/T, equals the reciprocal of 1/4 minus the squared deviation of s from 1/2. -/
theorem two_step_sum_of_reciprocal_durations (s : ℝ) (hs : 0 < s) (hne : 1 - s ≠ 0) (hne1 : 1 / 4 - (s - 1 / 2) ^ 2 ≠ 0) :
    1 / s + 1 / (1 - s) = 1 / (1 / 4 - (s - 1 / 2) ^ 2) := by
  grind

/-- The total of resistive loss and gate energy for p steps, minus that for p + 1 steps, equals the resistive loss saved minus the gate energy added. -/
theorem energy_saved_by_one_more_step (C V T m g p : ℝ) (hC : 0 < C) (hV : 0 < V) (hT : 0 < T) (hm : 0 < m) (hg : 0 < g)
    (hp : 0 < p) :
    C * V ^ 2 / (2 * p) + g * m * C * p ^ 2 / T - (C * V ^ 2 / (2 * (p + 1)) + g * m * C * (p + 1) ^ 2 / T) = C * V ^ 2 / (2 * p * (p + 1)) - g * m * C * (2 * p + 1) / T := by
  field_simp
  ring

/-- The threshold for an extra step equals the cube of p + 1/2 minus a quarter of p + 1/2. -/
theorem extra_step_threshold_about_half_integer (p : ℝ) (hp : 0 < p) :
    p * (p + 1) * (2 * p + 1) / 2 = (p + 1 / 2) ^ 3 - (p + 1 / 2) / 4 := by
  ring

/-- For two steps from sources at V/2 and V, each cut off with the fraction dl remaining, the energy delivered by the sources minus the energy finally stored in the capacitor equals CV²/8 · (1 − dl²)(1 + (1 + dl)²). -/
theorem two_step_loss_with_finite_settling (C V dl : ℝ) (hC : 0 < C) (hV : 0 < V) (hdl : 0 < dl) :
    C * V * (1 - dl) / 2 * V / 2 + C * V * (1 - dl ^ 2) / 2 * V - C * (V - V * dl * (1 + dl) / 2) ^ 2 / 2 = C * V ^ 2 / 8 * (1 - dl ^ 2) * (1 + (1 + dl) ^ 2) := by
  ring

end StepwiseChargingOfACapacitorWith
